import Mathlib

/-!
# Kibble–Zurek freeze-out exponents for a Rydberg chain swept into the ℤ₂ phase

A chain of Rydberg atoms, modelled as a transverse-field Ising chain, is swept through its critical point g = 1 by a linear ramp of the dimensionless field g. The quench time τ_Q is the time per unit of g. At distance δ = |g − 1| from the critical point, the correlation length is taken to scale as δ^(−ν) and the gap as δ^(zν). Freeze-out occurs when the response time, proportional to δ^(−zν), equals the remaining time τ_Q·δ.

The theorems treat these power laws in logarithmic form, with constant prefactors dropped. Here nu is the correlation-length exponent ν and zd is the dynamical exponent z, both positive. ltau is ln τ_Q, and ldel is ln δ at freeze-out. Both theorems assume ldel = −ltau/(1 + zd·nu), that is, δ = τ_Q^(−1/(1+zν)).
-/

open Real

namespace KibbleZurekFreezeOutExponentsFor

/-- If ln δ = −ln τ_Q/(1 + zν), then the logarithm of the response time, −zν ln δ, equals the logarithm of the time left before the critical point, ln τ_Q + ln δ. -/
theorem freeze_out_distance_satisfies_log_time_balance (nu zd ltau ldel : ℝ) (hnu : 0 < nu) (hzd : 0 < zd)
    (eldel : ldel = (-ltau) / (1 + zd * nu)) :
    (-zd) * nu * ldel = ltau + ldel := by
  subst eldel
  field_simp
  ring

/-- At the freeze-out value ln δ = −ln τ_Q/(1 + zν), the logarithm of the correlation length, −ν ln δ, equals ν ln τ_Q/(1 + zν). -/
theorem log_correlation_length_at_freeze_out (nu zd ltau ldel : ℝ) (hnu : 0 < nu) (hzd : 0 < zd)
    (eldel : ldel = (-ltau) / (1 + zd * nu)) :
    (-nu) * ldel = nu * ltau / (1 + zd * nu) := by
  subst eldel
  ring

end KibbleZurekFreezeOutExponentsFor
